import Mathlib

/-!
# Rescaling and stretching a van der Waals liquid–vapour interface

A van der Waals liquid–vapour interface is taken to have the excess grand potential ∫[κ|∇n|²/2 + p_c W(u)] dV. Here n is the molar density, u = n/n_c, n_c and p_c are the critical density and pressure, κ is a constant gradient coefficient, and W is a dimensionless double-well potential. Define the length ℓ = n_c√(κ/p_c).

The symbol LL is the container size L, and ee is ε = ℓ/L, so ee * LL is ℓ. The symbol gg is |∇u|, differentiated with respect to position in units of L, and ww is the local value of W(u).

The optimal planar profile q(z), with z the normal coordinate, has half its energy in the gradient term and half in the potential term. Stretching it to q(z/k) divides the gradient half by k and multiplies the potential half by k. The symbol kk is this stretch factor k.
-/

open Real

namespace RescalingAndStretchingAVanDer

/-- For positive ε, L, |∇u| and W, the integrand of the excess grand potential in units of p_c, with lengths measured in units of L and the volume factor L³ included, satisfies L³(ℓ²|∇u|²/(2L²) + W) = ℓL²(ε|∇u|²/2 + W/ε), where ℓ = εL. -/
theorem rescaled_grand_potential_integrand (ee gg ww LL : ℝ) (hee : 0 < ee) (hgg : 0 < gg) (hww : 0 < ww) (hLL : 0 < LL) :
    LL ^ 3 * ((ee * LL) ^ 2 * gg ^ 2 / (2 * LL ^ 2) + ww) = ee * LL * LL ^ 2 * (ee * gg ^ 2 / 2 + ww / ee) := by
  field_simp

/-- For a stretch factor k > 0, the energy factor (k + 1/k)/2 of the stretched profile equals 1 + (k − 1)²/(2k). -/
theorem stretched_profile_factor_eq_one_add_square_term (kk : ℝ) (hkk : 0 < kk) :
    (kk + 1 / kk) / 2 = 1 + (kk - 1) ^ 2 / (2 * kk) := by
  field_simp
  ring

end RescalingAndStretchingAVanDer
